import Mathlib

/-!
# Onset of body-junction hole injection in a SiC MOSFET with the channel on

An n-channel SiC MOSFET conducts in the third quadrant with its channel on. Current crosses the channel and JFET region (specific resistance rc) or the parallel body junction, then the drift layer (specific resistance rd without holes). Hole injection starts at junction bias vp. The quasi-neutral drift layer has donor density nn, hole density pp, electron density nn + pp, electric field fld and hole gradient g = d(pp)/dx at position x; vt is the thermal voltage. Boltzmann statistics give the quasi-Fermi potentials φₙ = ψ − vt·ln((nn + pp)/s) and φₚ = ψ + vt·ln(pp/s), with electrostatic potential ψ and intrinsic density s. In the last theorem, s is instead the injection level, pp/nn at the junction at onset. Jₙ, Jₚ denote electron and hole current densities, μₙ, μₚ their mobilities, and q the elementary charge.
-/

open Real

namespace OnsetOfBodyJunctionHoleInjection

/-- The series resistance rc + rd times the onset current density vp/rc equals the onset voltage vp·(1 + rd/rc). -/
theorem onset_voltage_eq_series_resistance_times_onset_current (rc rd vp : ℝ) (hrc : 0 < rc) (hrd : 0 < rd) (hvp : 0 < vp) :
    (rc + rd) * (vp / rc) = vp * (1 + rd / rc) := by
  field_simp

/-- For the trial profiles ψ = sin x and pp = x² at x > 0, the electron current Jₙ/(qμₙ) = −(nn + x²)·dφₙ/dx equals the drift term (nn + x²)·(−cos x) plus the diffusion term vt·2x. -/
theorem electron_current_drift_diffusion_form_for_trial_profiles (s x nn vt : ℝ) (hs : 0 < s) (hx : 0 < x) (hnn : 0 < nn) (hvt : 0 < vt) :
    (-(nn + x ^ 2)) * deriv (fun x ↦ sin x - vt * log ((nn + x ^ 2) / s)) x = (nn + x ^ 2) * (-cos x) + vt * 2 * x := by
  have hder : HasDerivAt (fun x ↦ sin x - vt * log ((nn + x ^ 2) / s)) _ x :=
    (hasDerivAt_id' _).sin.fun_sub ((((((hasDerivAt_id' _).fun_pow 2).const_add nn).div_const s).log (by positivity)).const_mul vt)
  rw [hder.deriv]
  field_simp
  ring

/-- For the trial profiles ψ = sin x and pp = x² at x > 0, the hole current Jₚ/(qμₚ) = −x²·dφₚ/dx equals the drift term x²·(−cos x) plus the diffusion term −vt·2x. -/
theorem hole_current_drift_diffusion_form_for_trial_profiles (s x vt : ℝ) (hs : 0 < s) (hx : 0 < x) (hvt : 0 < vt) :
    (-x ^ 2) * deriv (fun x ↦ sin x + vt * log (x ^ 2 / s)) x = x ^ 2 * (-cos x) - vt * 2 * x := by
  have hder : HasDerivAt (fun x ↦ sin x + vt * log (x ^ 2 / s)) _ x :=
    (hasDerivAt_id' _).sin.fun_add (((((hasDerivAt_id' _).fun_pow 2).div_const s).log (by positivity)).const_mul vt)
  rw [hder.deriv]
  field_simp
  ring

/-- The drift-diffusion hole current Jₚ/(qμₚ) = pp·fld − vt·g equals the electron current Jₙ/(qμₙ) = (nn + pp)·fld + vt·g times the density ratio pp/(nn + pp), minus vt·g·(nn + 2·pp)/(nn + pp). -/
theorem hole_current_in_terms_of_electron_current_and_hole_gradient (nn pp fld vt g : ℝ) (hnn : 0 < nn) (hpp : 0 < pp) (hfld : 0 < fld) (hvt : 0 < vt)
    (hg : 0 < g) :
    pp * fld - vt * g = ((nn + pp) * fld + vt * g) * pp / (nn + pp) - vt * (nn + 2 * pp) / (nn + pp) * g := by
  field_simp
  ring

/-- Dividing the drift resistance rd by 1 + s, with s the injection level, lowers the onset voltage factor 1 + rd/rc by the fraction s/(1 + s) · rd/(rc + rd). -/
theorem relative_gap_between_modulated_and_unmodulated_onset_voltage (rc rd s : ℝ) (hrc : 0 < rc) (hrd : 0 < rd) (hs : 0 < s) :
    1 - (1 + rd / ((1 + s) * rc)) / (1 + rd / rc) = s / (1 + s) * rd / (rc + rd) := by
  field_simp
  ring

end OnsetOfBodyJunctionHoleInjection
